import Mathlib

/-!
# Amplitude and normalisation of a Dirac continuum wave in a Coulomb field

An electron of mass ms obeys the radial Dirac equations (ħ=c=1) with quantum number ks=κ and potential energy Vs at radius rs. Pa, Qa and Pb, Qb are upper and lower radial components at energies Ea and Eb; dPa, dQa, dPb, dQb are their rs-derivatives.

In the Coulomb potential −zs/r, with zs=Zα, a continuum wave has asymptotic momentum ps and total energy Es=√(ps²+ms²). With lms=ps/(Es+ms), its components P=a·cos(th) and Q=−lms·a·sin(th) define the local amplitude a and phase th. The scaled radius is xs=ps·r, the Coulomb parameters are ets=zs·Es/ps and xis=zs·ms/ps, and the oscillating functions are fs=xis·cos(2·th)+ks·sin(2·th) and gs=xis·sin(2·th)−ks·cos(2·th).

Taken as given: the xs-derivative of ln a is gs/xs, that of th is dth=1+(ets+fs)/xs, and normalisation to a delta function in energy requires P to have squared asymptotic amplitude 1/(π·lms).
-/

open Real

namespace AmplitudeAndNormalisationOfADirac

/-- The derivative of ln a + fs/(2·xs) with respect to xs, written by the chain rule as gs/xs plus the contributions of fs/(2·xs) through xs and through the phase th, equals −(ets·gs + fs·gs + fs/2)/xs². -/
theorem corrected_log_amplitude_derivative (ks th ms ps zs xs Es ets xis fs dth gs : ℝ) (hms : 0 < ms) (hps : 0 < ps) (hzs : 0 < zs)
    (hxs : 0 < xs) (eEs : Es = √(ps ^ 2 + ms ^ 2)) (eets : ets = zs * Es / ps)
    (exis : xis = zs * ms / ps) (efs : fs = xis * cos (2 * th) + ks * sin (2 * th))
    (edth : dth = 1 + (ets + fs) / xs) (egs : gs = xis * sin (2 * th) - ks * cos (2 * th)) :
    gs / xs + deriv (fun xs ↦ (zs * ms / ps * cos (2 * th) + ks * sin (2 * th)) / (2 * xs)) xs + deriv (fun th ↦ (zs * ms / ps * cos (2 * th) + ks * sin (2 * th)) / (2 * xs)) th * dth = (-(ets * gs + fs * gs + fs / 2)) / xs ^ 2 := by
  subst egs edth efs exis eets eEs
  have hder1 : HasDerivAt (fun xs ↦ (zs * ms / ps * cos (2 * th) + ks * sin (2 * th)) / (2 * xs)) _ xs :=
    (hasDerivAt_const _ (zs * ms / ps * cos (2 * th) + ks * sin (2 * th))).fun_div ((hasDerivAt_id' _).const_mul 2) (by positivity)
  have hder2 : HasDerivAt (fun th ↦ (zs * ms / ps * cos (2 * th) + ks * sin (2 * th)) / (2 * xs)) _ th :=
    ((((hasDerivAt_id' _).const_mul 2).cos.const_mul (zs * ms / ps)).fun_add (((hasDerivAt_id' _).const_mul 2).sin.const_mul ks)).div_const (2 * xs)
  rw [hder1.deriv, hder2.deriv]
  ring

/-- For two solutions of the radial Dirac equations with the same κ, mass and potential, the radial derivative of the Wronskian Pa·Qb − Qa·Pb, expanded by the product rule, equals (Ea − Eb)(Pa·Pb + Qa·Qb). -/
theorem wronskian_derivative_eq_energy_difference_mul_overlap_density (Pa Qa Pb Qb Ea Eb Vs ks ms rs dPa dPb dQa dQb : ℝ) (hms : 0 < ms) (hrs : 0 < rs)
    (edPa : dPa = (-ks) * Pa / rs + (Ea + ms - Vs) * Qa)
    (edPb : dPb = (-ks) * Pb / rs + (Eb + ms - Vs) * Qb)
    (edQa : dQa = ks * Qa / rs - (Ea - ms - Vs) * Pa)
    (edQb : dQb = ks * Qb / rs - (Eb - ms - Vs) * Pb) :
    dPa * Qb + Pa * dQb - dQa * Pb - Qa * dPb = (Ea - Eb) * (Pa * Pb + Qa * Qb) := by
  subst edQb edQa edPb edPa
  ring

/-- The squared asymptotic amplitude 1/(π·lms) of the energy-normalised upper component equals (Es + ms)/(π·ps). -/
theorem energy_normalised_squared_amplitude (ms ps Es lms : ℝ) (hms : 0 < ms) (hps : 0 < ps) (eEs : Es = √(ps ^ 2 + ms ^ 2))
    (elms : lms = ps / (Es + ms)) :
    1 / (π * lms) = (Es + ms) / (π * ps) := by
  subst elms eEs
  field_simp

/-- Multiplying the squared amplitude 1/(π·lms) by the velocity dEs/dps, the factor that converts energy normalisation to momentum normalisation, gives (Es + ms)/(π·Es). -/
theorem momentum_normalised_squared_amplitude (ms ps Es lms : ℝ) (hms : 0 < ms) (hps : 0 < ps) (eEs : Es = √(ps ^ 2 + ms ^ 2))
    (elms : lms = ps / (Es + ms)) :
    deriv (fun ps ↦ √(ps ^ 2 + ms ^ 2)) ps / (π * lms) = (Es + ms) / (π * Es) := by
  subst elms eEs
  have hder : HasDerivAt (fun ps ↦ √(ps ^ 2 + ms ^ 2)) _ ps :=
    (((hasDerivAt_id' _).fun_pow 2).add_const (ms ^ 2)).sqrt (by positivity)
  rw [hder.deriv]
  field_simp
  ring

end AmplitudeAndNormalisationOfADirac
